import Mathlib

/-!
# Acceptor occupancy under hole flux with thermal emission

Independent single-level acceptors in a semiconductor are neutral or negatively charged. Neutral ones capture electrons (cross-section sn) and emit holes (rate ep); negative ones capture holes (cross-section sp) and emit electrons (rate en). The constant fluxes Fn and Fp are the electron and hole densities times their mean thermal speeds. The negative fraction y, called the occupancy, is assumed to obey

dy/dt = (sn·Fn + ep)(1 − y) − (sp·Fp + en)·y.

Write r = sp/sn, en = sn·Gn and ep = sp·Gp = r·sn·Gp, so Gn and Gp are thermal emission rates divided by capture cross-sections. The largest tolerated occupancy is fm, between 0 and 1. The uncorrected hole flux, which neglects emission, is F₀ = Fn·(1 − fm)/(r·fm). The ratio of the hole emission rate to the electron capture rate is dd = r·Gp/Fn.
-/

open Real

namespace AcceptorOccupancyUnderHoleFluxWith

/-- Without thermal emission, the steady occupancy sn·Fn/(sn·Fn + sp·Fp) equals the tolerated value fm when the hole flux Fp is F₀. -/
theorem emission_free_occupancy_at_uncorrected_flux_eq_tolerated (sn sp Fn fm : ℝ) (hsn : 0 < sn) (hsp : 0 < sp) (hFn : 0 < Fn) (hfm : 0 < fm)
    (hne : sn * Fn + sp * (sn / sp * Fn * (1 - fm) / fm) ≠ 0) :
    sn * Fn / (sn * Fn + sp * (sn / sp * Fn * (1 - fm) / fm)) = fm := by
  field_simp
  ring

/-- At the occupancy (Fn + r·Gp)/(Fn + r·Gp + r·Fp + Gn), charging by electron capture and hole emission balances neutralisation by hole capture and electron emission. -/
theorem occupancy_with_emission_balances_charging_and_neutralisation (sn Fn Fp Gn Gp r : ℝ) (hsn : 0 < sn) (hFn : 0 < Fn) (hFp : 0 < Fp) (hGn : 0 < Gn)
    (hGp : 0 < Gp) (hr : 0 < r) :
    (sn * Fn + r * sn * Gp) * (1 - (Fn + r * Gp) / (Fn + r * Gp + r * Fp + Gn)) = (r * sn * Fp + sn * Gn) * (Fn + r * Gp) / (Fn + r * Gp + r * Fp + Gn) := by
  field_simp
  ring

/-- With hole emission Gp = dd·Fn/r and electron emission omitted, the steady occupancy at the hole flux F₀ equals fm·(1 + dd)/(1 + fm·dd). -/
theorem occupancy_at_uncorrected_flux_with_hole_emission (Fn r dd fm : ℝ) (hFn : 0 < Fn) (hr : 0 < r) (hdd : 0 < dd) (hfm : 0 < fm)
    (hne : Fn + r * (dd * Fn / r) + r * ((1 - fm) / fm * Fn / r) ≠ 0) :
    (Fn + r * (dd * Fn / r)) / (Fn + r * (dd * Fn / r) + r * ((1 - fm) / fm * Fn / r)) = fm * (1 + dd) / (1 + fm * dd) := by
  grind

/-- The occupancy fm·(1 + dd)/(1 + fm·dd) at the uncorrected hole flux, minus the tolerated occupancy fm, equals fm·(1 − fm)·dd/(1 + fm·dd). -/
theorem excess_occupancy_at_uncorrected_flux (dd fm : ℝ) (hdd : 0 < dd) (hfm : 0 < fm) :
    fm * (1 + dd) / (1 + fm * dd) - fm = fm * (1 - fm) * dd / (1 + fm * dd) := by
  field_simp
  ring

/-- The relaxation rate, taken as minus the derivative of the rate equation's right-hand side with respect to the occupancy y, is the sum sn·Fn + ep + sp·Fp + en of the capture and emission rates. -/
theorem relaxation_rate_eq_sum_of_capture_and_emission_rates (sn sp Fn Fp en ep y : ℝ) (hsn : 0 < sn) (hsp : 0 < sp) (hFn : 0 < Fn) (hFp : 0 < Fp)
    (hen : 0 < en) (hep : 0 < ep) (hy : 0 < y) :
    -deriv (fun y ↦ (sn * Fn + ep) * (1 - y) - (sp * Fp + en) * y) y = sn * Fn + ep + sp * Fp + en := by
  have hder : HasDerivAt (fun y ↦ (sn * Fn + ep) * (1 - y) - (sp * Fp + en) * y) _ y :=
    (((hasDerivAt_id' _).const_sub 1).const_mul (sn * Fn + ep)).fun_sub ((hasDerivAt_id' _).const_mul (sp * Fp + en))
  rw [hder.deriv]
  ring

/-- For the relaxation rates at zero hole flux, λ₀ = r·sn·Gp + sn·Gn without electron flux and λ₁ = sn·Fn + λ₀ with it, the ratio λ₀/(λ₁ − λ₀) equals r·Gp/Fn + Gn/Fn. -/
theorem recharging_rate_ratio_eq_emission_over_electron_capture (sn Fn Gn Gp r : ℝ) (hsn : 0 < sn) (hFn : 0 < Fn) (hGn : 0 < Gn) (hGp : 0 < Gp)
    (hr : 0 < r) (hne : sn * Fn + r * sn * Gp + sn * Gn - (r * sn * Gp + sn * Gn) ≠ 0) :
    (r * sn * Gp + sn * Gn) / (sn * Fn + r * sn * Gp + sn * Gn - (r * sn * Gp + sn * Gn)) = r * Gp / Fn + Gn / Fn := by
  grind

end AcceptorOccupancyUnderHoleFluxWith
